import Mathlib

/-!
# Acid diffusion from a resist wall into its coating: a four-cell model

During a bake, acid diffuses from a resist wall into the coating on it. The model is a row of four cells of equal width a: cells 1 and 2 are resist, cells 3 and 4 are coating. The outer faces are closed, the diffusivity D is the same constant everywhere, and acid is neither lost nor made. At the start the acid concentration is c₀ in both resist cells and zero in both coating cells.

The scaled time is tau = Dt/a², where t is the bake time. u1, u2, u3 and u4 are the acid concentrations in cells 1 to 4, each divided by c₀. p = u1 − u4 is the difference between the two outer cells, and q = u2 − u3 is the difference between the two inner cells. Both are given as explicit functions of tau.
-/

open Real

namespace AcidDiffusionFromAResistWall

/-- With the explicit solution, the scaled acid concentration in cell 1, the outer resist cell, has the derivative u2 − u1 with respect to tau. -/
theorem outer_resist_cell_satisfies_rate_equation (tau p u1 q u2 : ℝ) (htau : 0 < tau)
    (ep : p = exp ((-2) * tau) * (cosh (√2 * tau) + √2 * sinh (√2 * tau)))
    (eu1 : u1 = (1 + p) / 2) (eq : q = exp ((-2) * tau) * cosh (√2 * tau))
    (eu2 : u2 = (1 + q) / 2) :
    deriv (fun tau ↦ (1 + exp ((-2) * tau) * (cosh (√2 * tau) + √2 * sinh (√2 * tau))) / 2) tau = u2 - u1 := by
  subst eu2 eq eu1 ep
  have hder : HasDerivAt (fun tau ↦ (1 + exp ((-2) * tau) * (cosh (√2 * tau) + √2 * sinh (√2 * tau))) / 2) _ tau :=
    ((((hasDerivAt_id' _).const_mul (-2)).exp.fun_mul (((hasDerivAt_id' _).const_mul (√2)).cosh.fun_add (((hasDerivAt_id' _).const_mul (√2)).sinh.const_mul (√2)))).const_add 1).div_const 2
  rw [hder.deriv]
  grind

/-- With the explicit solution, the scaled acid concentration in cell 2, the resist cell next to the coating, has the derivative u1 − 2·u2 + u3 with respect to tau. -/
theorem inner_resist_cell_satisfies_rate_equation (tau p u1 q u2 u3 : ℝ) (htau : 0 < tau)
    (ep : p = exp ((-2) * tau) * (cosh (√2 * tau) + √2 * sinh (√2 * tau)))
    (eu1 : u1 = (1 + p) / 2) (eq : q = exp ((-2) * tau) * cosh (√2 * tau))
    (eu2 : u2 = (1 + q) / 2) (eu3 : u3 = (1 - q) / 2) :
    deriv (fun tau ↦ (1 + exp ((-2) * tau) * cosh (√2 * tau)) / 2) tau = u1 - 2 * u2 + u3 := by
  subst eu3 eu2 eq eu1 ep
  have hder : HasDerivAt (fun tau ↦ (1 + exp ((-2) * tau) * cosh (√2 * tau)) / 2) _ tau :=
    ((((hasDerivAt_id' _).const_mul (-2)).exp.fun_mul ((hasDerivAt_id' _).const_mul (√2)).cosh).const_add 1).div_const 2
  rw [hder.deriv]
  ring

/-- With the explicit solution, the scaled acid concentration in cell 3, the coating cell next to the resist, has the derivative u2 − 2·u3 + u4 with respect to tau. -/
theorem inner_coating_cell_satisfies_rate_equation (tau q u2 u3 p u4 : ℝ) (htau : 0 < tau) (eq : q = exp ((-2) * tau) * cosh (√2 * tau))
    (eu2 : u2 = (1 + q) / 2) (eu3 : u3 = (1 - q) / 2)
    (ep : p = exp ((-2) * tau) * (cosh (√2 * tau) + √2 * sinh (√2 * tau)))
    (eu4 : u4 = (1 - p) / 2) :
    deriv (fun tau ↦ (1 - exp ((-2) * tau) * cosh (√2 * tau)) / 2) tau = u2 - 2 * u3 + u4 := by
  subst eu4 ep eu3 eu2 eq
  have hder : HasDerivAt (fun tau ↦ (1 - exp ((-2) * tau) * cosh (√2 * tau)) / 2) _ tau :=
    ((((hasDerivAt_id' _).const_mul (-2)).exp.fun_mul ((hasDerivAt_id' _).const_mul (√2)).cosh).const_sub 1).div_const 2
  rw [hder.deriv]
  ring

/-- With the explicit solution, the scaled acid concentration in cell 4, the outer coating cell, has the derivative u3 − u4 with respect to tau. -/
theorem outer_coating_cell_satisfies_rate_equation (tau q u3 p u4 : ℝ) (htau : 0 < tau) (eq : q = exp ((-2) * tau) * cosh (√2 * tau))
    (eu3 : u3 = (1 - q) / 2)
    (ep : p = exp ((-2) * tau) * (cosh (√2 * tau) + √2 * sinh (√2 * tau)))
    (eu4 : u4 = (1 - p) / 2) :
    deriv (fun tau ↦ (1 - exp ((-2) * tau) * (cosh (√2 * tau) + √2 * sinh (√2 * tau))) / 2) tau = u3 - u4 := by
  subst eu4 ep eu3 eq
  have hder : HasDerivAt (fun tau ↦ (1 - exp ((-2) * tau) * (cosh (√2 * tau) + √2 * sinh (√2 * tau))) / 2) _ tau :=
    ((((hasDerivAt_id' _).const_mul (-2)).exp.fun_mul (((hasDerivAt_id' _).const_mul (√2)).cosh.fun_add (((hasDerivAt_id' _).const_mul (√2)).sinh.const_mul (√2)))).const_sub 1).div_const 2
  rw [hder.deriv]
  grind

end AcidDiffusionFromAResistWall
